import Mathlib

/-!
# Spin–orbit doublet of a core hole

One electron is photoemitted from a full shell with orbital quantum number l, leaving a hole with j = l + 1/2 or j = l − 1/2. The spin–orbit parameter z is the radial average of ξ(r) in the coupling ξ(r) l·s, with dimensionless angular momenta. Relative to the binding energy without this coupling, the lines lie at −zl/2 for j = l + 1/2 and z(l + 1)/2 for j = l − 1/2. Their areas are taken in the ratio (l + 1) : l.

For a hydrogenic orbital, in Hartree atomic units, the potential is −Z/r with effective charge Z, a is the fine-structure constant, k the number of radial nodes and n = k + l + 1 the principal quantum number. Here z = (a²Z/2)⟨r⁻³⟩, and ⟨r⁻³⟩ = Z³/(n³l(l + 1/2)(l + 1)) is taken as given.
-/

open Real

namespace SpinOrbitDoubletOfACore

/-- For j = l + 1/2, the expression [j(j + 1) − l(l + 1) − 3/4]/2 for l·s equals l/2. -/
theorem spin_orbit_eigenvalue_upper_j (l : ℝ) (hl : 0 < l) :
    ((l + 1 / 2) * (l + 3 / 2) - l * (l + 1) - 3 / 4) / 2 = l / 2 := by
  ring

/-- For j = l − 1/2, the expression [j(j + 1) − l(l + 1) − 3/4]/2 for l·s equals −(l + 1)/2. -/
theorem spin_orbit_eigenvalue_lower_j (l : ℝ) (hl : 0 < l) :
    ((l - 1 / 2) * (l + 1 / 2) - l * (l + 1) - 3 / 4) / 2 = (-(l + 1)) / 2 := by
  ring

/-- The binding energy of the j = l − 1/2 line minus that of the j = l + 1/2 line is z(l + 1/2). -/
theorem doublet_splitting_eq (l z : ℝ) (hl : 0 < l) (hz : 0 < z) :
    z * (l + 1) / 2 - (-z) * l / 2 = z * (l + 1 / 2) := by
  ring

/-- The mean shift of the two lines, weighted by their relative areas l + 1 and l, is zero. -/
theorem weighted_centroid_shift_eq_zero (l z : ℝ) (hl : 0 < l) (hz : 0 < z) :
    ((l + 1) * ((-z) * l / 2) + l * z * (l + 1) / 2) / (2 * l + 1) = 0 := by
  ring

/-- The derivative of the hydrogenic energy −Z²/(2(k + l + 1)²) with respect to l, at fixed k and Z, is Z²/(k + l + 1)³. -/
theorem deriv_hydrogenic_energy_wrt_l (l k Z : ℝ) (hl : 0 < l) (hk : 0 < k) (hZ : 0 < Z) :
    deriv (fun l ↦ (-Z ^ 2) / (2 * (k + l + 1) ^ 2)) l = Z ^ 2 / (k + l + 1) ^ 3 := by
  have hder : HasDerivAt (fun l ↦ (-Z ^ 2) / (2 * (k + l + 1) ^ 2)) _ l :=
    (hasDerivAt_const _ (-Z ^ 2)).fun_div (((((hasDerivAt_id' _).const_add k).add_const 1).fun_pow 2).const_mul 2) (by positivity)
  rw [hder.deriv]
  field_simp
  ring

/-- With the hydrogenic value of ⟨r⁻³⟩ inserted into z, the splitting z(l + 1/2) equals a²Z⁴/(2n³l(l + 1)). -/
theorem hydrogenic_splitting_eq (l Z n a : ℝ) (hl : 0 < l) (hZ : 0 < Z) (hn : 0 < n) (ha : 0 < a) :
    a ^ 2 * Z / 2 * Z ^ 3 / (n ^ 3 * l * (l + 1 / 2) * (l + 1)) * (l + 1 / 2) = a ^ 2 * Z ^ 4 / (2 * n ^ 3 * l * (l + 1)) := by
  field_simp

end SpinOrbitDoubletOfACore
